import Mathlib

/-!
# Surface energy of a palladium film under hydrogen adsorption

A Pd(111) film is in equilibrium with ideal H₂ gas at constant temperature. Hydrogen is held only on the surface, as atoms on equivalent, non-interacting sites, each empty or singly occupied. The gas pressure is pp, the number of sites per area is dens, and tau is kT, the Boltzmann constant times the temperature. The adsorption constant kap, an inverse pressure, is defined so that the coverage (the occupied fraction of sites) is √(kap·pp)/(1 + √(kap·pp)). The surface energy minus that of the clean surface is then −dens·tau·ln(1 + √(kap·pp)).

The variable y stands for √(kap·pp). The expression y/((1 + y)·ln(1 + y)) is the logarithmic slope of the surface-energy lowering: the derivative of the lowering's logarithm with respect to ln y, at fixed dens and tau.
-/

open Real

namespace SurfaceEnergyOfAPalladiumFilm

/-- The pressure times the derivative of the surface-energy change with respect to pressure equals minus one half of the site density times kT times the coverage. -/
theorem surface_energy_slope_in_log_pressure (kap pp dens tau : ℝ) (hkap : 0 < kap) (hpp : 0 < pp) (hdens : 0 < dens) (htau : 0 < tau) :
    pp * deriv (fun pp ↦ (-dens) * tau * log (1 + √(kap * pp))) pp = (-dens) * tau / 2 * √(kap * pp) / (1 + √(kap * pp)) := by
  have hder : HasDerivAt (fun pp ↦ (-dens) * tau * log (1 + √(kap * pp))) _ pp :=
    (((((hasDerivAt_id' _).const_mul kap).sqrt (by positivity)).const_add 1).log (by positivity)).const_mul ((-dens) * tau)
  rw [hder.deriv]
  grind

/-- For positive y, the derivative with respect to y of the logarithmic slope y/((1 + y)·ln(1 + y)) is (ln(1 + y) − y)/((1 + y)²·ln²(1 + y)). -/
theorem deriv_log_slope_of_surface_energy_lowering (y : ℝ) (hy : 0 < y) (hne : (1 + y) * log (1 + y) ≠ 0)
    (hne1 : (1 + y) ^ 2 * (log (1 + y)) ^ 2 ≠ 0) :
    deriv (fun y ↦ y / ((1 + y) * log (1 + y))) y = (log (1 + y) - y) / ((1 + y) ^ 2 * (log (1 + y)) ^ 2) := by
  have hder : HasDerivAt (fun y ↦ y / ((1 + y) * log (1 + y))) _ y :=
    (hasDerivAt_id' _).fun_div (((hasDerivAt_id' _).const_add 1).fun_mul (((hasDerivAt_id' _).const_add 1).log (by positivity))) hne
  rw [hder.deriv]
  field_simp
  ring

end SurfaceEnergyOfAPalladiumFilm
